import Mathlib

/-!
# Potential and current density in a wedge-shaped plating cell

An electrolyte of uniform conductivity kap fills a wedge between two flat electrodes, with insulating end walls that are circular arcs about the apex, the line where the electrode planes would meet. In the cross-section, x and y are Cartesian coordinates with their origin at the apex; x runs along the cathode and y is the perpendicular distance from the cathode plane. The opening angle in radians is w, and U is the potential of the solution at the anode minus that at the cathode. The potential in the solution is taken to be U · arctan(y / x) / w, where arctan(y / x) is the polar angle measured from the cathode, at points with x > 0 and y > 0. The current density follows Ohm's law: it is −kap times the gradient of the potential.
-/

open Real

namespace PotentialAndCurrentDensityInA

/-- The gradient of the wedge potential is perpendicular to the radius drawn from the apex. -/
theorem potential_gradient_perpendicular_to_radius (x y w U : ℝ) (hx : 0 < x) (hy : 0 < y) (hw : 0 < w) (hU : 0 < U) :
    x * deriv (fun x ↦ U * arctan (y / x) / w) x + y * deriv (fun y ↦ U * arctan (y / x) / w) y = 0 := by
  have hder1 : HasDerivAt (fun x ↦ U * arctan (y / x) / w) _ x :=
    (((hasDerivAt_const _ y).fun_div (hasDerivAt_id' _) (by positivity)).arctan.const_mul U).div_const w
  have hder2 : HasDerivAt (fun y ↦ U * arctan (y / x) / w) _ y :=
    (((hasDerivAt_id' _).div_const x).arctan.const_mul U).div_const w
  rw [hder1.deriv, hder2.deriv]
  field_simp
  ring

/-- For the wedge potential, the component of the current density in the x direction, parallel to the cathode, is kap · U · y / (w · (x² + y²)). -/
theorem current_density_component_along_cathode (x y w U kap : ℝ) (hx : 0 < x) (hy : 0 < y) (hw : 0 < w) (hU : 0 < U) (hkap : 0 < kap) :
    (-kap) * deriv (fun x ↦ U * arctan (y / x) / w) x = kap * U * y / (w * (x ^ 2 + y ^ 2)) := by
  have hder : HasDerivAt (fun x ↦ U * arctan (y / x) / w) _ x :=
    (((hasDerivAt_const _ y).fun_div (hasDerivAt_id' _) (by positivity)).arctan.const_mul U).div_const w
  rw [hder.deriv]
  field_simp
  ring

end PotentialAndCurrentDensityInA
